import Mathlib

/-!
# Activation energies in precursor-mediated sticking

A gas molecule striking a free surface site is trapped with constant probability α, then desorbs or reacts. Sites are identical, independent and hold at most one molecule. The gas is ideal, at fixed pressure p; barriers, prefactors and capture area σ are temperature independent.

Here t = k_B·T is the thermal energy, so t²·d(ln X)/dt is the activation energy of X. Molecules of mass m strike a site at rate aa/√t, with aa = σp/√(2πm). Desorption and reaction have barriers ed, er, prefactors vd, vr and rate constants kds, krs, respectively; ks = kds + krs. Both qs and qq denote the probability krs/ks that a trapped molecule reacts. With ε the trapping rate of a free site divided by ks, the sticking probability for ε → 0 (empty precursor state) is s₀ = α·qs, with activation energy E₀.
-/

open Real

namespace ActivationEnergiesInPrecursorMediatedSticking

/-- At fixed pressure, the rate aa/√t at which molecules strike a site has activation energy −t/2. -/
theorem impingement_rate_activation_energy (t aa : ℝ) (ht : 0 < t) (haa : 0 < aa) :
    t ^ 2 * deriv (fun t ↦ log (aa / √t)) t = (-t) / 2 := by
  have hder : HasDerivAt (fun t ↦ log (aa / √t)) _ t :=
    ((hasDerivAt_const _ aa).fun_div ((hasDerivAt_id' _).sqrt (by positivity)) (by positivity)).log (by positivity)
  rw [hder.deriv]
  field_simp
  rw [Real.sq_sqrt (by positivity)]
  ring

/-- The sum of the Arrhenius rate constants for desorption and reaction has activation energy (1 − qs)·ed + qs·er, the mean of the two barriers weighted by the probabilities of desorbing and reacting. -/
theorem total_rate_activation_energy_is_weighted_mean_of_barriers (t ed er vd vr krs kds ks qs : ℝ) (ht : 0 < t) (hed : 0 < ed) (her : 0 < er)
    (hvd : 0 < vd) (hvr : 0 < vr) (ekrs : krs = vr * exp ((-er) / t))
    (ekds : kds = vd * exp ((-ed) / t)) (eks : ks = kds + krs) (eqs : qs = krs / ks) :
    t ^ 2 * deriv (fun t ↦ log (vd * exp ((-ed) / t) + vr * exp ((-er) / t))) t = (1 - qs) * ed + qs * er := by
  subst eqs eks ekds ekrs
  have hder : HasDerivAt (fun t ↦ log (vd * exp ((-ed) / t) + vr * exp ((-er) / t))) _ t :=
    ((((hasDerivAt_const _ (-ed)).fun_div (hasDerivAt_id' _) (by positivity)).exp.const_mul vd).fun_add (((hasDerivAt_const _ (-er)).fun_div (hasDerivAt_id' _) (by positivity)).exp.const_mul vr)).log (by positivity)
  rw [hder.deriv]
  field_simp
  ring

/-- The ratio s₀/α = 1/(1 + kds/krs) for an empty precursor state has activation energy −(ed − er)·(1 − qs). -/
theorem empty_precursor_sticking_activation_energy (t ed er vd vr krs kds ks qs : ℝ) (ht : 0 < t) (hed : 0 < ed) (her : 0 < er)
    (hvd : 0 < vd) (hvr : 0 < vr) (ekrs : krs = vr * exp ((-er) / t))
    (ekds : kds = vd * exp ((-ed) / t)) (eks : ks = kds + krs) (eqs : qs = krs / ks) :
    t ^ 2 * deriv (fun t ↦ log (1 / (1 + vd * exp ((-ed) / t) / (vr * exp ((-er) / t))))) t = (-(ed - er)) * (1 - qs) := by
  subst eqs eks ekds ekrs
  have hder : HasDerivAt (fun t ↦ log (1 / (1 + vd * exp ((-ed) / t) / (vr * exp ((-er) / t))))) _ t :=
    ((hasDerivAt_const _ 1).fun_div (((((hasDerivAt_const _ (-ed)).fun_div (hasDerivAt_id' _) (by positivity)).exp.const_mul vd).fun_div (((hasDerivAt_const _ (-er)).fun_div (hasDerivAt_id' _) (by positivity)).exp.const_mul vr) (by positivity)).const_add 1) (by positivity)).log (by positivity)
  rw [hder.deriv]
  field_simp
  ring

/-- The bracket ed + t/2 − 2·qq·(ed − er), which multiplies ε·(1 − qq) in the first-order correction to the activation energy, equals (1 − 2·qq)·ed + 2·qq·er + t/2. -/
theorem occupancy_correction_bracket_rearranged (t ed er qq : ℝ) (ht : 0 < t) (hed : 0 < ed) (her : 0 < er) (hqq : 0 < qq) :
    ed + t / 2 - 2 * qq * (ed - er) = (1 - 2 * qq) * ed + 2 * qq * er + t / 2 := by
  ring

/-- The expression [E₀ + (g − 1)·(er + t/2)]/D for the apparent activation energy, with D = √((1 + ε)² − 4·ε·qq) and g = (1 + ε + D)/2, takes the value E₀ = −(1 − qq)·(ed − er) at ε = 0. -/
theorem full_activation_energy_formula_at_zero_occupancy (t ed er qq : ℝ) (ht : 0 < t) (hed : 0 < ed) (her : 0 < er) (hqq : 0 < qq)
    (hne : √((1 + 0) ^ 2 - 4 * 0 * qq) ≠ 0) :
    ((-(1 - qq)) * (ed - er) + ((1 + 0 + √((1 + 0) ^ 2 - 4 * 0 * qq)) / 2 - 1) * (er + t / 2)) / √((1 + 0) ^ 2 - 4 * 0 * qq) = (-(1 - qq)) * (ed - er) := by
  norm_num

end ActivationEnergiesInPrecursorMediatedSticking
